import Mathlib

/-!
# Threshold shift of a pMOS transistor from charged defects

After a fixed stress, a pMOS transistor has a Poisson-distributed number of charged defects with mean n0. Each defect adds an independent, exponentially distributed threshold shift with mean h. The logarithm of the moment generating function of the total shift divided by h is n0·s/(1 − s), where s is its dimensionless argument.

The probability that the shift exceeds a limit x > n0·h is an integral over an angle θ from −π to π. Its integrand contains the factor q·exp(iθ)/(1 − q·exp(iθ)), with q = √(n0·h/x). The variable t = 2 sin(θ/2) replaces the angle, so that cos θ = 1 − t²/2; the saddle point lies at t = 0.
-/

open Real

namespace ThresholdShiftOfAPmosTransistor

/-- The real part of the integrand factor, written in terms of t, equals its saddle-point value q/(1 − q) times 1 − (1 + q)t²/(2((1 − q)² + qt²)). -/
theorem real_part_factor_eq_saddle_value_mul_correction (t q : ℝ) (ht : 0 < t) (hq : 0 < q) (hne : (1 - q) ^ 2 + q * t ^ 2 ≠ 0)
    (hne1 : 1 - q ≠ 0) (hne2 : 2 * ((1 - q) ^ 2 + q * t ^ 2) ≠ 0) :
    q * (1 - t ^ 2 / 2 - q) / ((1 - q) ^ 2 + q * t ^ 2) = q / (1 - q) * (1 - (1 + q) * t ^ 2 / (2 * ((1 - q) ^ 2 + q * t ^ 2))) := by
  field_simp
  ring

/-- The derivative with respect to s of the logarithm of the moment generating function, n0·s/(1 − s), equals the mean number of charged defects n0 at s = 0. -/
theorem deriv_log_mgf_at_zero_eq_mean_defect_number (n0 : ℝ) (hn0 : 0 < n0) :
    deriv (fun s ↦ n0 * s / (1 - s)) 0 = n0 := by
  have hder : HasDerivAt (fun s ↦ n0 * s / (1 - s)) _ 0 :=
    ((hasDerivAt_id' _).const_mul n0).fun_div ((hasDerivAt_id' _).const_sub 1) (by positivity)
  rw [hder.deriv]
  ring

end ThresholdShiftOfAPmosTransistor
